import Mathlib

/-!
# Capillary stability of a flat freezing front in a dilute alloy

A dilute alloy freezes steadily at speed vs, with solute diffusing only in the still melt (diffusivity Ds) and quasi-static heat conduction. Cs is the far-field concentration, ks the partition coefficient, msl the liquidus slope's magnitude, Gms the capillary constant, ls = Ds/vs the diffusion length, dCs the melt's excess concentration at the flat front, and dTs = msl·dCs.

A small corrugation has wavenumber aa/ls and growth rate sg·vs/ls (real here). Its solute perturbation decays over the length ls/(1+us). A displacement ε·ls into the melt lowers the interface concentration by Rs·dCs·ε. ws is us at sg = 0, so aa² = ws(ws+1).

With G the conductivity-weighted mean temperature gradient, g = G·ls/dTs, Bs = Gms/(ls·dTs) and Ns = g/Bs. In the linear theory a corrugation grows when g < Phi, equivalently Cs/Cas > Hs. Cas is the largest concentration stable for every G ≥ 0.
-/

open Real

namespace CapillaryStabilityOfAFlatFreezing

/-- With the relation sg = us² + us − aa² from the diffusion equation, the solute response (us − sg)/(us + ks) equals Rs = (aa² − us²)/(us + ks). -/
theorem solute_response_without_growth_rate (ks us aa Rs sg : ℝ) (hks : 0 < ks) (hus : 0 < us) (haa : 0 < aa)
    (eRs : Rs = (aa ^ 2 - us ^ 2) / (us + ks)) (esg : sg = us ^ 2 + us - aa ^ 2) :
    (us - sg) / (us + ks) = Rs := by
  subst esg eRs
  ring

/-- At fixed aa and ks, the derivative of the solute response (aa² − us²)/(us + ks) with respect to us is −(us² + 2·ks·us + aa²)/(us + ks)². -/
theorem solute_response_derivative (ks us aa : ℝ) (hks : 0 < ks) (hus : 0 < us) (haa : 0 < aa) :
    deriv (fun us ↦ (aa ^ 2 - us ^ 2) / (us + ks)) us = (-(us ^ 2 + 2 * ks * us + aa ^ 2)) / (us + ks) ^ 2 := by
  have hder : HasDerivAt (fun us ↦ (aa ^ 2 - us ^ 2) / (us + ks)) _ us :=
    (((hasDerivAt_id' _).fun_pow 2).const_sub (aa ^ 2)).fun_div ((hasDerivAt_id' _).add_const ks) (by positivity)
  rw [hder.deriv]
  ring

/-- For a stationary corrugation, with us = ws and aa = √(ws(ws + 1)), the solute response minus the capillary term Bs·aa² equals Phi = ws·(1/(ws + ks) − Bs·(ws + 1)). -/
theorem stationary_response_minus_capillary_term_eq_phi (ks ws Bs Phi : ℝ) (hks : 0 < ks) (hws : 0 < ws) (hBs : 0 < Bs)
    (ePhi : Phi = ws * (1 / (ws + ks) - Bs * (ws + 1))) :
    ((√(ws * (ws + 1))) ^ 2 - ws ^ 2) / (ws + ks) - Bs * (√(ws * (ws + 1))) ^ 2 = Phi := by
  subst ePhi
  rw [Real.sq_sqrt (by positivity)]
  ring

/-- With dCs = Cs(1 − ks)/ks, the product ks·Bs = ks·Gms/(ls·dTs) equals Cas/Cs, where Cas = ks²·Gms·vs/(msl·(1 − ks)·Ds). -/
theorem capillary_parameter_eq_concentration_ratio (ks Ds vs Cs msl Gms Cas dCs dTs ls : ℝ) (hks : 0 < ks) (hDs : 0 < Ds) (hvs : 0 < vs)
    (hCs : 0 < Cs) (hmsl : 0 < msl) (hGms : 0 < Gms) (hne : msl * (1 - ks) * Ds ≠ 0)
    (hne1 : ls * dTs ≠ 0) (eCas : Cas = ks ^ 2 * Gms * vs / (msl * (1 - ks) * Ds))
    (edCs : dCs = Cs * (1 - ks) / ks) (edTs : dTs = msl * dCs) (els : ls = Ds / vs) :
    ks * Gms / (ls * dTs) = Cas / Cs := by
  subst els edTs edCs eCas
  field_simp

/-- With the other parameters fixed, the logarithmic sensitivity (ks/Cas)·∂Cas/∂ks of the absolute-stability limit to the partition coefficient is (2 − ks)/(1 − ks). -/
theorem stability_limit_sensitivity_to_partition_coefficient (ks Ds vs msl Gms Cas : ℝ) (hks : 0 < ks) (hDs : 0 < Ds) (hvs : 0 < vs) (hmsl : 0 < msl)
    (hGms : 0 < Gms) (hne : msl * (1 - ks) * Ds ≠ 0) (hne1 : Cas ≠ 0) (hne2 : 1 - ks ≠ 0)
    (eCas : Cas = ks ^ 2 * Gms * vs / (msl * (1 - ks) * Ds)) :
    ks * deriv (fun ks ↦ ks ^ 2 * Gms * vs / (msl * (1 - ks) * Ds)) ks / Cas = (2 - ks) / (1 - ks) := by
  subst eCas
  have hder : HasDerivAt (fun ks ↦ ks ^ 2 * Gms * vs / (msl * (1 - ks) * Ds)) _ ks :=
    ((((hasDerivAt_id' _).fun_pow 2).mul_const Gms).mul_const vs).fun_div ((((hasDerivAt_id' _).const_sub 1).const_mul msl).mul_const Ds) hne
  rw [hder.deriv]
  field_simp
  ring

/-- Let Hs = (1 + ws/ks)(1 + ws + Ns/ws). At Bs = 1/(ks·Hs), which corresponds to Cs/Cas = Hs, the expression for Phi equals Ns/(ks·Hs), the value of g there. -/
theorem neutral_condition_at_threshold_ratio (ks ws Ns Hs : ℝ) (hks : 0 < ks) (hws : 0 < ws) (hNs : 0 < Ns)
    (eHs : Hs = (1 + ws / ks) * (1 + ws + Ns / ws)) :
    ws * (1 / (ws + ks) - 1 / (ks * Hs) * (ws + 1)) = Ns / (ks * Hs) := by
  subst eHs
  field_simp
  ring

/-- At fixed ks and Ns, the derivative of the threshold ratio Hs = (1 + ws/ks)(1 + ws + Ns/ws) with respect to ws, multiplied by ks·ws², equals ws²(2·ws + 1 + ks) − ks·Ns. -/
theorem threshold_ratio_derivative (ks ws Ns : ℝ) (hks : 0 < ks) (hws : 0 < ws) (hNs : 0 < Ns) :
    ks * ws ^ 2 * deriv (fun ws ↦ (1 + ws / ks) * (1 + ws + Ns / ws)) ws = ws ^ 2 * (2 * ws + 1 + ks) - ks * Ns := by
  have hder : HasDerivAt (fun ws ↦ (1 + ws / ks) * (1 + ws + Ns / ws)) _ ws :=
    (((hasDerivAt_id' _).div_const ks).const_add 1).fun_mul (((hasDerivAt_id' _).const_add 1).fun_add ((hasDerivAt_const _ Ns).fun_div (hasDerivAt_id' _) (by positivity)))
  rw [hder.deriv]
  field_simp
  ring

/-- For Ns = ws²(2·ws + 1 + ks)/ks, the relation at which the derivative of Hs with respect to ws vanishes, the threshold ratio Hs equals (1 + ws/ks)²(1 + 2·ws). -/
theorem threshold_ratio_at_stationary_point (ks ws : ℝ) (hks : 0 < ks) (hws : 0 < ws) :
    (1 + ws / ks) * (1 + ws + ws ^ 2 * (2 * ws + 1 + ks) / ks / ws) = (1 + ws / ks) ^ 2 * (1 + 2 * ws) := by
  field_simp
  ring

end CapillaryStabilityOfAFlatFreezing
